import Mathlib

/-!
# Growth rate of surface ripples on a film with an uphill current

A film of height H(x,t) grows under uniform, constant deposition. Every deposited atom stays in the film, which has no voids or overhangs, so the surface current only redistributes material. Slopes are small, and the current towards +x, as volume per time and width, is nu·∂H/∂x + kap·∂³H/∂x³. The first term runs uphill and the second smooths curvature; both coefficients, nu and kap, are positive.

The deviation from the mean height is a sum of sinusoidal ripples. A ripple of wavenumber k (2π divided by its wavelength) has an amplitude proportional to exp(sig·t), with the growth rate sig = nu·k² − kap·k⁴. The symbol km stands for the wavenumber √(nu/(2·kap)).
-/

open Real

namespace GrowthRateOfSurfaceRipplesOn

/-- At the wavenumber √(nu/kap), the growth rate of the ripple amplitude is zero. -/
theorem growth_rate_zero_at_cutoff_wavenumber (nu kap : ℝ) (hnu : 0 < nu) (hkap : 0 < kap) :
    nu * (√(nu / kap)) ^ 2 - kap * (√(nu / kap)) ^ 4 = 0 := by
  grind

/-- The growth rate equals the constant nu²/(4·kap) minus kap times the square of k² − nu/(2·kap). -/
theorem growth_rate_eq_completed_square (k nu kap sig : ℝ) (hk : 0 < k) (hnu : 0 < nu) (hkap : 0 < kap)
    (esig : sig = nu * k ^ 2 - kap * k ^ 4) :
    sig = nu ^ 2 / (4 * kap) - kap * (k ^ 2 - nu / (2 * kap)) ^ 2 := by
  subst esig
  field_simp
  ring

/-- The derivative of the growth rate with respect to the wavenumber is zero at km = √(nu/(2·kap)). -/
theorem deriv_growth_rate_zero_at_km (nu kap km : ℝ) (hnu : 0 < nu) (hkap : 0 < kap) (ekm : km = √(nu / (2 * kap))) :
    deriv (fun k ↦ nu * k ^ 2 - kap * k ^ 4) km = 0 := by
  subst ekm
  have hder : HasDerivAt (fun k ↦ nu * k ^ 2 - kap * k ^ 4) _ (√(nu / (2 * kap))) :=
    (((hasDerivAt_id' _).fun_pow 2).const_mul nu).fun_sub (((hasDerivAt_id' _).fun_pow 4).const_mul kap)
  rw [hder.deriv]
  grind

end GrowthRateOfSurfaceRipplesOn
